import Mathlib

/-!
# X-ray linear dichroism of a uniaxial crystal

A crystal with a symmetry axis of order 3 or higher absorbs X-rays in the electric-dipole approximation. At a given photon energy, sl and sp are the absorption cross sections for linear polarization parallel and perpendicular to the axis, both taken as positive. The isotropic cross section is (sl + 2 sp)/3, and the dichroism is the difference sl − sp.

For linear polarization at an angle th to the axis, the cross section is sg; its dependence on th is a premise here. In an incompletely polarized beam, fr is the fraction of the intensity with this polarization, which lies in the plane of the beam and the axis. The rest is polarized perpendicular to that plane, adds incoherently and is absorbed with the cross section sp.
-/

open Real

namespace XRayLinearDichroismOfA

/-- The ratio of the dichroism to the isotropic cross section lies below 3 by exactly 9 sp/(sl + 2 sp). -/
theorem dichroism_ratio_distance_below_three (sl sp : ℝ) (hsl : 0 < sl) (hsp : 0 < sp) :
    3 - (sl - sp) / ((sl + 2 * sp) / 3) = 9 * sp / (sl + 2 * sp) := by
  field_simp
  ring

/-- The ratio of the dichroism to the isotropic cross section lies above −3/2 by exactly 9 sl/(2 (sl + 2 sp)). -/
theorem dichroism_ratio_distance_above_neg_three_halves (sl sp : ℝ) (hsl : 0 < sl) (hsp : 0 < sp) :
    (sl - sp) / ((sl + 2 * sp) / 3) + 3 / 2 = 9 * sl / (2 * (sl + 2 * sp)) := by
  field_simp
  ring

/-- The cross section for the incompletely polarized beam, fr sg + (1 − fr) sp, equals the isotropic cross section plus the dichroism times (fr cos² th − 1/3). -/
theorem cross_section_for_incomplete_polarization (th sl sp fr sg : ℝ) (hsl : 0 < sl) (hsp : 0 < sp) (hfr : 0 < fr)
    (esg : sg = (sl + 2 * sp) / 3 + (sl - sp) * (3 * (cos th) ^ 2 - 1) / 3) :
    fr * sg + (1 - fr) * sp = (sl + 2 * sp) / 3 + (sl - sp) * (fr * (cos th) ^ 2 - 1 / 3) := by
  subst esg
  ring

end XRayLinearDichroismOfA
